import Mathlib

/-!
# Resistance of a tunnel junction with skyrmions

A magnetic tunnel junction has a uniformly magnetized reference layer and a free layer that holds equal, non-overlapping skyrmions. Every patch of the barrier sees the same voltage and conducts ohmically, with a conductance per area linear in cos θ, where θ is the local angle between the two magnetizations. The patches conduct in parallel.

R_P and R_AP are the resistances of the whole junction in the uniform parallel and antiparallel states, and T = (R_AP − R_P)/R_P. The effective reversed fraction f is the average of (1 − cos θ)/2 over the junction area. The number of skyrmions is k, and p is the drop in junction conductance caused by each skyrmion, divided by the parallel conductance 1/R_P.
-/

open Real

namespace ResistanceOfATunnelJunctionWith

/-- With an effective fraction f reversed, the junction's resistance exceeds R_P by the relative amount f T/(1 + (1 − f) T). -/
theorem relative_resistance_change_at_reversed_fraction (T f : ℝ) (hT : 0 < T) (hf : 0 < f) (hne : 1 - f + f / (1 + T) ≠ 0)
    (hne1 : 1 + (1 - f) * T ≠ 0) :
    1 / (1 - f + f / (1 + T)) - 1 = f * T / (1 + (1 - f) * T) := by
  grind

/-- The resistance step from k to k + 1 skyrmions, divided by R_P, is p/((1 − k p)(1 − (k + 1) p)). -/
theorem resistance_step_from_one_more_skyrmion (k p : ℝ) (hk : 0 < k) (hp : 0 < p) (hne : 1 - (k + 1) * p ≠ 0) (hne1 : 1 - k * p ≠ 0)
    (hne2 : (1 - k * p) * (1 - (k + 1) * p) ≠ 0) :
    1 / (1 - (k + 1) * p) - 1 / (1 - k * p) = p / ((1 - k * p) * (1 - (k + 1) * p)) := by
  field_simp
  ring

end ResistanceOfATunnelJunctionWith
